import Mathlib

/-!
# Sensitivity of the thin-oxide thickness on silicon to its rate parameters

Silicon is oxidised at constant temperature and oxidant pressure, starting from an oxide-free surface. The oxide thickness x is assumed to obey dx/dt = k + C·exp(−x/L), with x(0) = 0. Here t is the oxidation time, k the constant linear growth rate, C the initial value of the excess growth rate, and L the thickness over which this excess falls by a factor e; all four are positive. The solution, taken as given here, is

x = L·ln U, with U = (1 + C/k)·exp(kt/L) − C/k,

so that U = exp(x/L). The theorems differentiate this expression with respect to k and to C. They give the first-order change of x/L per relative change of each parameter. These coefficients enter when errors in thickness readings are carried through to the inferred parameters.
-/

open Real

namespace SensitivityOfTheThinOxideThickness

/-- At fixed C, L and t, the sensitivity of the oxide thickness x to the linear rate k is (k/L)·∂x/∂k = (kt/L)·(1 + C/(kU)) − (C/k)·(exp(kt/L) − 1)/U. -/
theorem thickness_sensitivity_to_linear_rate (k C L t U : ℝ) (hk : 0 < k) (hC : 0 < C) (hL : 0 < L) (ht : 0 < t) (hne : k * U ≠ 0)
    (hne1 : U ≠ 0) (eU : U = (1 + C / k) * exp (k * t / L) - C / k) :
    k / L * deriv (fun k ↦ L * log ((1 + C / k) * exp (k * t / L) - C / k)) k = k * t / L * (1 + C / (k * U)) - C / k * (exp (k * t / L) - 1) / U := by
  subst eU
  have hder : HasDerivAt (fun k ↦ L * log ((1 + C / k) * exp (k * t / L) - C / k)) _ k :=
    ((((((hasDerivAt_const _ C).fun_div (hasDerivAt_id' _) (by positivity)).const_add 1).fun_mul (((hasDerivAt_id' _).mul_const t).div_const L).exp).fun_sub ((hasDerivAt_const _ C).fun_div (hasDerivAt_id' _) (by positivity))).log (by positivity)).const_mul L
  rw [hder.deriv]
  grind

/-- At fixed k, L and t, the sensitivity of the oxide thickness x to the initial excess rate C is (C/L)·∂x/∂C = (C/k)·(exp(kt/L) − 1)/U. -/
theorem thickness_sensitivity_to_initial_excess_rate (k C L t U : ℝ) (hk : 0 < k) (hC : 0 < C) (hL : 0 < L) (ht : 0 < t) (hne : U ≠ 0)
    (eU : U = (1 + C / k) * exp (k * t / L) - C / k) :
    C / L * deriv (fun C ↦ L * log ((1 + C / k) * exp (k * t / L) - C / k)) C = C / k * (exp (k * t / L) - 1) / U := by
  subst eU
  have hder : HasDerivAt (fun C ↦ L * log ((1 + C / k) * exp (k * t / L) - C / k)) _ C :=
    ((((((hasDerivAt_id' _).div_const k).const_add 1).mul_const (exp (k * t / L))).fun_sub ((hasDerivAt_id' _).div_const k)).log (by positivity)).const_mul L
  rw [hder.deriv]
  field_simp

end SensitivityOfTheThinOxideThickness
